import Mathlib

/-!
# Ion return in self-sputtering of a titanium target

A titanium target is sputtered by singly charged gas ions and by returning, singly charged titanium ions. Ejected atoms are neutral; some are ionised and return to the target, where they stick, and all others escape. Here g is the mean number of titanium atoms ejected by a gas ion, y the mean number ejected by a titanium ion, and r the probability that an ejected atom is ionised and returns. All three are constant along a chain of returns. For r·y < 1, summing over all generations gives g/(1 − r·y) ejected atoms per gas ion, of which the fraction r returns and the fraction 1 − r escapes. Without ion return, g atoms escape per gas ion at the same voltage.
-/

open Real

namespace IonReturnInSelfSputteringOf

/-- The relative change in the number of escaping atoms per gas ion due to ion return, (1 − r)/(1 − r·y) − 1, equals −r·(1 − y)/(1 − r·y). -/
theorem relative_change_of_escaping_atoms (r y : ℝ) (hr : 0 < r) (hy : 0 < y) (hne : 1 - r * y ≠ 0) :
    (1 - r) / (1 - r * y) - 1 = (-r) * (1 - y) / (1 - r * y) := by
  field_simp
  ring

/-- The number of ion impacts per gas ion, one for the gas ion itself plus r·g/(1 − r·y) for the returning titanium ions, equals (1 + r·(g − y))/(1 − r·y). -/
theorem ion_impacts_per_gas_ion (r y g : ℝ) (hr : 0 < r) (hy : 0 < y) (hg : 0 < g) (hne : 1 - r * y ≠ 0) :
    1 + r * g / (1 - r * y) = (1 + r * (g - y)) / (1 - r * y) := by
  field_simp
  ring

end IonReturnInSelfSputteringOf
